import Mathlib

/-!
# Vibrational polaritons in a filled Fabry–Perot cavity: two algebraic steps towards the mode equation

Two perfect mirrors a distance L apart enclose a nonmagnetic solution of randomly oriented, independent, ground-state molecules that respond linearly. Light travels along the mirror normal, and damping is neglected. The field has angular frequency w, and the molecules have one vibrational band at angular frequency wa, with total transition dipole μ. Perturbation theory gives the polarisability (μ²/3ħ)·[1/(wa − w) + 1/(wa + w)].

The relative permittivity is ε = ε∞·[1 + ff²/(wa² − w²)], where ε∞ is the constant background permittivity and ff, an angular frequency, measures the band strength. Without the band, the cavity mode of order m has angular frequency wc = mπc/(√ε∞·L), with c the vacuum speed of light. With the band, the wave equation and the mirrors give the mode condition wc² − w²·[1 + ff²/(wa² − w²)] = 0. These physical relations are premises; the theorems prove algebraic identities for their expressions.
-/

open Real

namespace VibrationalPolaritonsInAFilledFabry

/-- For positive frequencies with w ≠ wa, the resonant term 1/(wa − w) and the antiresonant term 1/(wa + w) of the polarisability add up to the Lorentz form 2·wa/(wa² − w²). -/
theorem polarisability_resonant_and_antiresonant_terms_combine (w wa : ℝ) (hw : 0 < w) (hwa : 0 < wa) (hne : wa - w ≠ 0) (hne1 : wa ^ 2 - w ^ 2 ≠ 0) :
    1 / (wa - w) + 1 / (wa + w) = 2 * wa / (wa ^ 2 - w ^ 2) := by
  field_simp
  ring

/-- For positive w, wa, wc and ff with w² ≠ wa², the left side of the cavity mode condition, multiplied by wa² − w², equals w⁴ − (wa² + wc² + ff²)·w² + wc²·wa², a quadratic in w². -/
theorem cleared_mode_condition_eq_polariton_quartic (w wa wc ff : ℝ) (hw : 0 < w) (hwa : 0 < wa) (hwc : 0 < wc) (hff : 0 < ff)
    (hne : wa ^ 2 - w ^ 2 ≠ 0) :
    (wc ^ 2 - w ^ 2 * (1 + ff ^ 2 / (wa ^ 2 - w ^ 2))) * (wa ^ 2 - w ^ 2) = w ^ 4 - (wa ^ 2 + wc ^ 2 + ff ^ 2) * w ^ 2 + wc ^ 2 * wa ^ 2 := by
  field_simp
  ring

end VibrationalPolaritonsInAFilledFabry
